import Mathlib

/-!
# Error propagation for ozone diffusivity and consumption inferred from a cleaning front

Ozone enters a slit (gap ws) coated on both faces with carbon (thickness hs, atomic number density Ns). Assume dilute ozone, quasi-steady diffusion with constant diffusivity D, and consumption only at a sharp front, s molecules per carbon atom. At time t the cleared depth is av·√t, and the consumed ozone mass per unit length along the front is gv·√t. With mv the ozone molecule's mass and ns the ozone number density at the mouth, s = gv/(2·mv·Ns·hs·av) and D = av·gv/(2·mv·ns·ws).

Depths l1, l2, l3 are measured at times y1, y2, y3. The relative standard deviations of av and gv are r1 and r2; r3 is that of hs (for s) or ws (for D). Errors are independent and propagated to first order; mv, Ns and ns are exact.
-/

open Real

namespace ErrorPropagationForOzoneDiffusivityAnd

/-- For three readings, the squared partial derivatives of the least-squares slope (l1·√y1 + l2·√y2 + l3·√y3)/(y1 + y2 + y3) with respect to the three depths add up to the reciprocal of the sum of the times. -/
theorem fitted_slope_squared_sensitivities_sum_to_inverse_total_time (l1 l2 l3 y1 y2 y3 : ℝ) (hl1 : 0 < l1) (hl2 : 0 < l2) (hl3 : 0 < l3) (hy1 : 0 < y1)
    (hy2 : 0 < y2) (hy3 : 0 < y3) :
    (deriv (fun l1 ↦ (l1 * √y1 + l2 * √y2 + l3 * √y3) / (y1 + y2 + y3)) l1) ^ 2 + (deriv (fun l2 ↦ (l1 * √y1 + l2 * √y2 + l3 * √y3) / (y1 + y2 + y3)) l2) ^ 2 + (deriv (fun l3 ↦ (l1 * √y1 + l2 * √y2 + l3 * √y3) / (y1 + y2 + y3)) l3) ^ 2 = 1 / (y1 + y2 + y3) := by
  have hder1 : HasDerivAt (fun l1 ↦ (l1 * √y1 + l2 * √y2 + l3 * √y3) / (y1 + y2 + y3)) _ l1 :=
    ((((hasDerivAt_id' _).mul_const (√y1)).add_const (l2 * √y2)).add_const (l3 * √y3)).div_const (y1 + y2 + y3)
  have hder2 : HasDerivAt (fun l2 ↦ (l1 * √y1 + l2 * √y2 + l3 * √y3) / (y1 + y2 + y3)) _ l2 :=
    ((((hasDerivAt_id' _).mul_const (√y2)).const_add (l1 * √y1)).add_const (l3 * √y3)).div_const (y1 + y2 + y3)
  have hder3 : HasDerivAt (fun l3 ↦ (l1 * √y1 + l2 * √y2 + l3 * √y3) / (y1 + y2 + y3)) _ l3 :=
    (((hasDerivAt_id' _).mul_const (√y3)).const_add (l1 * √y1 + l2 * √y2)).div_const (y1 + y2 + y3)
  rw [hder1.deriv, hder2.deriv, hder3.deriv]
  grind

/-- The first-order relative variance of s = gv/(2·mv·Ns·hs·av), formed from its logarithmic derivatives with respect to the depth slope av, the uptake slope gv and the film thickness hs, equals r1² + r2² + r3². -/
theorem ozone_per_carbon_relative_errors_add_in_quadrature (Ns hs av gv mv r1 r2 r3 : ℝ) (hNs : 0 < Ns) (hhs : 0 < hs) (hav : 0 < av) (hgv : 0 < gv)
    (hmv : 0 < mv) (hr1 : 0 < r1) (hr2 : 0 < r2) (hr3 : 0 < r3) :
    (av * deriv (fun av ↦ log (gv / (2 * mv * Ns * hs * av))) av * r1) ^ 2 + (gv * deriv (fun gv ↦ log (gv / (2 * mv * Ns * hs * av))) gv * r2) ^ 2 + (hs * deriv (fun hs ↦ log (gv / (2 * mv * Ns * hs * av))) hs * r3) ^ 2 = r1 ^ 2 + r2 ^ 2 + r3 ^ 2 := by
  have hder1 : HasDerivAt (fun av ↦ log (gv / (2 * mv * Ns * hs * av))) _ av :=
    ((hasDerivAt_const _ gv).fun_div ((hasDerivAt_id' _).const_mul (2 * mv * Ns * hs)) (by positivity)).log (by positivity)
  have hder2 : HasDerivAt (fun gv ↦ log (gv / (2 * mv * Ns * hs * av))) _ gv :=
    ((hasDerivAt_id' _).div_const (2 * mv * Ns * hs * av)).log (by positivity)
  have hder3 : HasDerivAt (fun hs ↦ log (gv / (2 * mv * Ns * hs * av))) _ hs :=
    ((hasDerivAt_const _ gv).fun_div (((hasDerivAt_id' _).const_mul (2 * mv * Ns)).mul_const av) (by positivity)).log (by positivity)
  rw [hder1.deriv, hder2.deriv, hder3.deriv]
  field_simp
  ring

/-- The first-order relative variance of D = av·gv/(2·mv·ns·ws), formed from its logarithmic derivatives with respect to the depth slope av, the uptake slope gv and the gap ws, equals r1² + r2² + r3². -/
theorem diffusivity_relative_errors_add_in_quadrature (ns ws av gv mv r1 r2 r3 : ℝ) (hns : 0 < ns) (hws : 0 < ws) (hav : 0 < av) (hgv : 0 < gv)
    (hmv : 0 < mv) (hr1 : 0 < r1) (hr2 : 0 < r2) (hr3 : 0 < r3) :
    (av * deriv (fun av ↦ log (av * gv / (2 * mv * ns * ws))) av * r1) ^ 2 + (gv * deriv (fun gv ↦ log (av * gv / (2 * mv * ns * ws))) gv * r2) ^ 2 + (ws * deriv (fun ws ↦ log (av * gv / (2 * mv * ns * ws))) ws * r3) ^ 2 = r1 ^ 2 + r2 ^ 2 + r3 ^ 2 := by
  have hder1 : HasDerivAt (fun av ↦ log (av * gv / (2 * mv * ns * ws))) _ av :=
    (((hasDerivAt_id' _).mul_const gv).div_const (2 * mv * ns * ws)).log (by positivity)
  have hder2 : HasDerivAt (fun gv ↦ log (av * gv / (2 * mv * ns * ws))) _ gv :=
    (((hasDerivAt_id' _).const_mul av).div_const (2 * mv * ns * ws)).log (by positivity)
  have hder3 : HasDerivAt (fun ws ↦ log (av * gv / (2 * mv * ns * ws))) _ ws :=
    ((hasDerivAt_const _ (av * gv)).fun_div ((hasDerivAt_id' _).const_mul (2 * mv * ns)) (by positivity)).log (by positivity)
  rw [hder1.deriv, hder2.deriv, hder3.deriv]
  field_simp
  ring

end ErrorPropagationForOzoneDiffusivityAnd
